import Mathlib

/-!
# Metal capture by a dislocation array: identities for the mean capture time

Parallel dislocations of areal density ρ capture a dissolved metal of constant diffusivity D. Each is a perfectly absorbing cylinder of radius r_c in a circular cell of radius R = 1/√(πρ) with no flux through its rim. Put x = r_c/R and s = r/R, with r the distance from the axis; log is the natural logarithm.

An initially uniform excess concentration, divided by its initial value and integrated over all scaled time Dt/R², gives the profile w(s) = log(s/x)/2 − (s² − x²)/4, which is taken as given here. Fs denotes twice the area mean of w over x ≤ s ≤ 1, so that the inverse mean capture time is 2πDρ/Fs. The dilute-limit rate formula has the denominator log(1/x) − 3/4 in place of Fs.
-/

open Real

namespace MetalCaptureByADislocationArray

/-- For x > 0, the expression for the time-integrated profile w(s) is zero at the sink surface s = x. -/
theorem profile_vanishes_at_sink (x : ℝ) (hx : 0 < x) :
    log (x / x) / 2 - (x ^ 2 - x ^ 2) / 4 = 0 := by
  norm_num

/-- Given Fs = log(1/x)/(1 − x²) − 3/4 + x²/4, with x > 0 and 1 − x² ≠ 0, Fs minus the dilute-limit denominator log(1/x) − 3/4 equals x²·[log(1/x)/(1 − x²) + 1/4]. -/
theorem mean_capture_denominator_minus_dilute_denominator (x Fs : ℝ) (hx : 0 < x) (hne : 1 - x ^ 2 ≠ 0)
    (eFs : Fs = log (1 / x) / (1 - x ^ 2) - 3 / 4 + x ^ 2 / 4) :
    Fs - (log (1 / x) - 3 / 4) = x ^ 2 * (log (1 / x) / (1 - x ^ 2) + 1 / 4) := by
  subst eFs
  field_simp
  ring

/-- For x > 0, twice the time-integrated profile at the cell rim s = 1 equals log(1/x) − 1/2 + x²/2. -/
theorem twice_profile_at_cell_rim (x : ℝ) (hx : 0 < x) :
    2 * (log (1 / x) / 2 - (1 ^ 2 - x ^ 2) / 4) = log (1 / x) - 1 / 2 + x ^ 2 / 2 := by
  ring

end MetalCaptureByADislocationArray
